import Mathlib

/-!
# Side peaks in the viscoelastic density spectrum of a liquid

A classical isotropic liquid's normalized density autocorrelation φ(t) is assumed to obey φ″ + ω₀²φ + (ω_L²−ω₀²)∫₀ᵗ exp(−(t−u)/τ)φ′(u)du = 0, with φ(0)=1, φ′(0)=0, frequencies ω_L>ω₀ and relaxation time τ. Write r = ω_L²/ω₀², th = θ = ω₀τ, and y = (ω/ω₀)² for angular frequency ω.

The spectrum is proportional to 1/D(y), where D(y) = θ²y(y−r)²+(y−1)². Side peaks are minima of D at y>0, and a central peak exists when D′(0)>0. Dp is the derivative D′ = dD/dy, and Qq is Q = (rθ²+1)²−6(r−1)θ².

The oscillation's damping rate, in units of ω₀, is asymptotically (r−1)θ/2 for fast relaxation (θ→0) and (r−1)/(2rθ) for slow relaxation (θ→∞). The spectrum and these asymptotes are taken as given.
-/

open Real

namespace SidePeaksInTheViscoelasticDensity

/-- The derivative of the spectral denominator D with respect to y is θ²(3y−r)(y−r) + 2(y−1). -/
theorem spectral_denominator_derivative (y r th Dp : ℝ) (hy : 0 < y) (hr : 0 < r) (hth : 0 < th)
    (eDp : Dp = th ^ 2 * (3 * y - r) * (y - r) + 2 * (y - 1)) :
    deriv (fun y ↦ th ^ 2 * y * (y - r) ^ 2 + (y - 1) ^ 2) y = Dp := by
  subst eDp
  have hder : HasDerivAt (fun y ↦ th ^ 2 * y * (y - r) ^ 2 + (y - 1) ^ 2) _ y :=
    (((hasDerivAt_id' _).const_mul (th ^ 2)).fun_mul (((hasDerivAt_id' _).sub_const r).fun_pow 2)).fun_add (((hasDerivAt_id' _).sub_const 1).fun_pow 2)
  rw [hder.deriv]
  ring

/-- Expanded in powers of y, the slope D′(y) is 3θ²y² − 2(2rθ²−1)y + r²θ² − 2. -/
theorem denominator_slope_as_quadratic (y r th Dp : ℝ) (hy : 0 < y) (hr : 0 < r) (hth : 0 < th)
    (eDp : Dp = th ^ 2 * (3 * y - r) * (y - r) + 2 * (y - 1)) :
    Dp = 3 * th ^ 2 * y ^ 2 - 2 * (2 * r * th ^ 2 - 1) * y + r ^ 2 * th ^ 2 - 2 := by
  subst eDp
  ring

/-- At zero frequency, y = 0, the slope dD/dy is r²θ² − 2. -/
theorem denominator_slope_at_zero_frequency (r th : ℝ) (hr : 0 < r) (hth : 0 < th) :
    deriv (fun y ↦ th ^ 2 * y * (y - r) ^ 2 + (y - 1) ^ 2) 0 = r ^ 2 * th ^ 2 - 2 := by
  have hder : HasDerivAt (fun y ↦ th ^ 2 * y * (y - r) ^ 2 + (y - 1) ^ 2) _ 0 :=
    (((hasDerivAt_id' _).const_mul (th ^ 2)).fun_mul (((hasDerivAt_id' _).sub_const r).fun_pow 2)).fun_add (((hasDerivAt_id' _).sub_const 1).fun_pow 2)
  rw [hder.deriv]
  ring

/-- The fast-relaxation asymptote (r−1)θ/2 and the slow-relaxation asymptote (r−1)/(2rθ) of the damping rate are equal at θ = 1/√r, that is, at ω_Lτ = 1. -/
theorem damping_asymptotes_agree_at_crossover (r : ℝ) (hr : 0 < r) :
    (r - 1) * (1 / √r) / 2 = (r - 1) / (2 * r * (1 / √r)) := by
  field_simp
  rw [Real.sq_sqrt (by positivity)]
  ring

/-- At ω = ω₀, that is, y = 1, the slope dD/dy is θ²(r−1)(r−3). -/
theorem denominator_slope_at_omega_zero (r th : ℝ) (hr : 0 < r) (hth : 0 < th) :
    deriv (fun y ↦ th ^ 2 * y * (y - r) ^ 2 + (y - 1) ^ 2) 1 = th ^ 2 * (r - 1) * (r - 3) := by
  have hder : HasDerivAt (fun y ↦ th ^ 2 * y * (y - r) ^ 2 + (y - 1) ^ 2) _ 1 :=
    (((hasDerivAt_id' _).const_mul (th ^ 2)).fun_mul (((hasDerivAt_id' _).sub_const r).fun_pow 2)).fun_add (((hasDerivAt_id' _).sub_const 1).fun_pow 2)
  rw [hder.deriv]
  ring

end SidePeaksInTheViscoelasticDensity
